import Mathlib

/-!
# Kinematic factors in the optical theorem from S-matrix unitarity

Two particles collide in the centre-of-mass frame, with ħ = c = 1 and S = 1 + iT. Here kk is the magnitude k of either particle's momentum, m1 and m2 are the masses, E1 and E2 the energies, rs is the total energy √s = E1 + E2, and sg is the total cross section σ_tot (elastic plus inelastic).

The following are taken as premises. The flux factor is 4·E1·E2 times the relative velocity k/E1 + k/E2. The elastic two-body phase space per solid angle is k/(16π²√s). For the invariant amplitude ℳ, unitarity makes 2 Im ℳ in the forward direction equal to the flux factor times σ_tot. The scattering amplitude is f = ℳ/(8π√s). The theorems check the algebra that combines these factors.
-/

open Real

namespace KinematicFactorsInTheOpticalTheorem

/-- For two particles of positive masses with common momentum k > 0 and energies E1 = √(k² + m1²), E2 = √(k² + m2²), the flux factor 4·E1·E2·(k/E1 + k/E2) equals 4k(E1 + E2). -/
theorem flux_factor_eq_four_momentum_mul_total_energy (kk m1 m2 E1 E2 : ℝ) (hkk : 0 < kk) (hm1 : 0 < m1) (hm2 : 0 < m2)
    (eE1 : E1 = √(kk ^ 2 + m1 ^ 2)) (eE2 : E2 = √(kk ^ 2 + m2 ^ 2)) :
    4 * E1 * E2 * (kk / E1 + kk / E2) = 4 * kk * (E1 + E2) := by
  subst eE2 eE1
  field_simp
  ring

/-- The elastic phase space per solid angle, k/(16π²√s), divided by the flux factor 4k√s equals 1/(8π√s)², the square of the factor that converts ℳ into f. -/
theorem phase_space_div_flux_eq_amplitude_normalisation_sq (kk rs : ℝ) (hkk : 0 < kk) (hrs : 0 < rs) :
    kk / (16 * π ^ 2 * rs) / (4 * kk * rs) = 1 / (8 * π * rs) ^ 2 := by
  field_simp
  ring

/-- Half the flux factor 4k√s times σ_tot, divided by 8π√s, equals kσ_tot/(4π), the value that the optical theorem gives for Im f(0). -/
theorem half_flux_mul_cross_section_normalised_eq_optical_value (kk sg rs : ℝ) (hkk : 0 < kk) (hsg : 0 < sg) (hrs : 0 < rs) :
    4 * kk * rs * sg / 2 / (8 * π * rs) = kk * sg / (4 * π) := by
  field_simp
  ring

/-- The elastic phase space per solid angle, k/(16π²√s), times the factor 8π√s that converts f into ℳ equals k/(2π), the coefficient of i·f in the elastic block of S. -/
theorem phase_space_mul_amplitude_scale_eq_momentum_div_two_pi (kk rs : ℝ) (hkk : 0 < kk) (hrs : 0 < rs) :
    kk / (16 * π ^ 2 * rs) * 8 * π * rs = kk / (2 * π) := by
  field_simp
  ring

end KinematicFactorsInTheOpticalTheorem
